import Mathlib

/-!
# Plasma destruction of C₂F₆ inhibited by the fluorine it releases

In plug flow, plasma dissociates C₂F₆ (density ns, inlet density cc) into C₂F₅ (density rs) and F (density fs) at rate w·ns. These start at zero and recombine at rate k·rs·fs. A scavenger at constant density removes C₂F₅ at rate kap·rs, releasing nu−1 further F atoms.

Both x and xr denote the surviving fraction ns/cc; L = −ln(ns/cc); G = nu·k·cc/kap measures inhibition; ep = w/kap; rho = rs/(ep·cc). Dimensionless time θ = w·t reaches Θ at the outlet: the input energy per volume divided by the dissociation energy scale β. For short-lived fragments (ep → 0), the model's energy law, assumed here, is Θ = (1+G)L − G(1−exp(−L)).

Near complete destruction, sg is a decay rate in θ. For an unreplenished scavenger, m is the inlet density ratio of C₂F₆ to scavenger.
-/

open Real

namespace PlasmaDestructionOfCFInhibited

/-- The net formation rate of F plus nu times that of C₂F₆ equals −(nu−1) times the net formation rate of C₂F₅. -/
theorem fluorine_balance_of_rates (nu w kap k ns rs fs : ℝ) (hnu : 0 < nu) (hw : 0 < w) (hkap : 0 < kap) (hk : 0 < k)
    (hns : 0 < ns) (hrs : 0 < rs) (hfs : 0 < fs) :
    w * ns - k * rs * fs + (nu - 1) * kap * rs + nu * ((-w) * ns + k * rs * fs) = (-(nu - 1)) * (w * ns - k * rs * fs - kap * rs) := by
  ring

/-- With the fluorine balance fs = nu·(cc−ns) − (nu−1)·rs inserted, the net formation rate of C₂F₆ divided by w·cc equals −x + H·rho. Here H = G(1 − x − (1−1/nu)·ep·rho) is the ratio of recombination to scavenging. -/
theorem parent_rate_in_scaled_variables (G nu kap cc ep rho x : ℝ) (hG : 0 < G) (hnu : 0 < nu) (hkap : 0 < kap) (hcc : 0 < cc)
    (hep : 0 < ep) (hrho : 0 < rho) (hx : 0 < x) :
    ((-(ep * kap)) * cc * x + G * kap / (nu * cc) * (ep * cc * rho) * (nu * cc * (1 - x) - (nu - 1) * ep * cc * rho)) / (ep * kap * cc) = (-x) + G * (1 - x - (1 - 1 / nu) * ep * rho) * rho := by
  field_simp

/-- With the same fluorine balance inserted, the net formation rate of C₂F₅ divided by w·cc equals x − (1+H)·rho, where H = G(1 − x − (1−1/nu)·ep·rho). -/
theorem fragment_rate_in_scaled_variables (G nu kap cc ep rho x : ℝ) (hG : 0 < G) (hnu : 0 < nu) (hkap : 0 < kap) (hcc : 0 < cc)
    (hep : 0 < ep) (hrho : 0 < rho) (hx : 0 < x) :
    (ep * kap * cc * x - G * kap / (nu * cc) * (ep * cc * rho) * (nu * cc * (1 - x) - (nu - 1) * ep * cc * rho) - kap * ep * cc * rho) / (ep * kap * cc) = x - (1 + G * (1 - x - (1 - 1 / nu) * ep * rho)) * rho := by
  field_simp
  ring

/-- With H = G(1−xr) and the quasi-steady fragment density rho = xr/(1+G(1−xr)), the scaled C₂F₆ rate −xr + H·rho equals −xr/(1+G(1−xr)). -/
theorem parent_rate_with_quasi_steady_fragment (G xr : ℝ) (hG : 0 < G) (hxr : 0 < xr) (hne : 1 + G * (1 - xr) ≠ 0) :
    (-xr) + G * (1 - xr) * xr / (1 + G * (1 - xr)) = (-xr) / (1 + G * (1 - xr)) := by
  field_simp
  ring

/-- The scaled input energy Θ of the energy law equals its uninhibited value L plus the inhibition term G(L − 1 + exp(−L)). -/
theorem energy_splits_into_uninhibited_and_inhibition_terms (G L : ℝ) (hG : 0 < G) (hL : 0 < L) :
    (1 + G) * L - G * (1 - exp (-L)) = L + G * (L - 1 + exp (-L)) := by
  ring

/-- The derivative of the scaled input energy Θ with respect to the logarithmic reduction L is 1 + G(1−exp(−L)). -/
theorem derivative_of_energy_wrt_log_reduction (G L : ℝ) (hG : 0 < G) (hL : 0 < L) :
    deriv (fun L ↦ (1 + G) * L - G * (1 - exp (-L))) L = 1 + G * (1 - exp (-L)) := by
  have hder : HasDerivAt (fun L ↦ (1 + G) * L - G * (1 - exp (-L))) _ L :=
    ((hasDerivAt_id' _).const_mul (1 + G)).fun_sub (((hasDerivAt_id' _).fun_neg.exp.const_sub 1).const_mul G)
  rw [hder.deriv]
  ring

/-- Differentiating the slope dL/dΘ = 1/(1+G(1−exp(−L))) with respect to L and multiplying by that slope, which is the chain-rule expression for d²L/dΘ², gives −G·exp(−L)/(1+G(1−exp(−L)))³. -/
theorem derivative_of_log_reduction_slope_times_slope (G L : ℝ) (hG : 0 < G) (hL : 0 < L) (hne : 1 + G * (1 - exp (-L)) ≠ 0)
    (hne1 : (1 + G * (1 - exp (-L))) ^ 3 ≠ 0) :
    deriv (fun L ↦ 1 / (1 + G * (1 - exp (-L)))) L / (1 + G * (1 - exp (-L))) = (-G) * exp (-L) / (1 + G * (1 - exp (-L))) ^ 3 := by
  have hder : HasDerivAt (fun L ↦ 1 / (1 + G * (1 - exp (-L)))) _ L :=
    (hasDerivAt_const _ 1).fun_div ((((hasDerivAt_id' _).fun_neg.exp.const_sub 1).const_mul G).const_add 1) hne
  rw [hder.deriv]
  field_simp
  ring

/-- The characteristic expression (1−sg)(1+G−ep·sg) − G for solutions proportional to exp(−sg·θ) of the rate equations linearized about complete destruction equals the quadratic ep·sg² − (1+G+ep)·sg + 1. -/
theorem late_decay_characteristic_polynomial_expanded (G ep sg : ℝ) (hG : 0 < G) (hep : 0 < ep) (hsg : 0 < sg) :
    (1 - sg) * (1 + G - ep * sg) - G = ep * sg ^ 2 - (1 + G + ep) * sg + 1 := by
  ring

/-- The ratio Θ/L, which is the apparent energy scale of a plain exponential matched to one outlet reading divided by β, equals 1 + G(1 − (1−exp(−L))/L). -/
theorem apparent_energy_scale_ratio (G L : ℝ) (hG : 0 < G) (hL : 0 < L) :
    ((1 + G) * L - G * (1 - exp (-L))) / L = 1 + G * (1 - (1 - exp (-L)) / L) := by
  field_simp
  ring

/-- For an unreplenished scavenger, the factor (1−xr)/(xr(1−m+m·xr)) in the inhibition term of the energy integrand equals (1/xr − 1/(1−m+m·xr))/(1−m), provided the denominators are nonzero. -/
theorem partial_fractions_for_unreplenished_scavenger (xr m : ℝ) (hxr : 0 < xr) (hm : 0 < m) (hne : xr * (1 - m + m * xr) ≠ 0)
    (hne1 : 1 - m ≠ 0) (hne2 : 1 - m + m * xr ≠ 0) :
    (1 - xr) / (xr * (1 - m + m * xr)) = (1 / xr - 1 / (1 - m + m * xr)) / (1 - m) := by
  grind

end PlasmaDestructionOfCFInhibited
